import Mathlib

/-!
# Branching ratio of a 2p spin-orbit doublet in photoemission

Photons of energy w eject electrons from the filled 2p1/2 and 2p3/2 subshells of a crystal. The binding energy of 2p1/2 plus the work function is b, and d is the spin-orbit splitting, the 2p1/2 minus the 2p3/2 binding energy. The kinetic energies are thus w − b for 2p1/2 and w − b + d for 2p3/2.

In the dipole model with a common radial function, the cross section of subshell j is σ(j) = (2j + 1) · w · S(ε), where S depends only on the kinetic energy ε. Here S has the sample form S(ε) = 1/(1 + ε²), with energies and cross sections as dimensionless numbers. The 2p1/2 cross section at photon energy w is s12.
-/

open Real

namespace BranchingRatioOfAPSpin

/-- For the sample S, the 2p3/2 cross section at photon energy w − d, divided by the 2p1/2 cross section at photon energy w, is 2(w − d)/w. Both lines then have the same kinetic energy w − b. -/
theorem cross_section_ratio_at_equal_kinetic_energy (w d b s12 : ℝ) (hw : 0 < w) (hd : 0 < d) (hb : 0 < b) (hne : 1 + (w - b) ^ 2 ≠ 0)
    (hne1 : s12 ≠ 0) (hne2 : 1 + (w - d - b + d) ^ 2 ≠ 0)
    (es12 : s12 = 2 * w / (1 + (w - b) ^ 2)) :
    4 * (w - d) / (1 + (w - d - b + d) ^ 2) / s12 = 2 * (w - d) / w := by
  subst es12
  field_simp
  ring

/-- For the sample S, the derivative of the branching ratio σ(3/2)/σ(1/2) with respect to the splitting d, at d = 0 and fixed photon energy w, is 2[d ln σ(1/2)/dw − 1/w]. -/
theorem deriv_branching_ratio_at_zero_splitting (w b : ℝ) (hw : 0 < w) (hb : 0 < b) (hne : 2 * w / (1 + (w - b) ^ 2) ≠ 0)
    (hne1 : 1 + (w - b + 0) ^ 2 ≠ 0) (hne2 : 1 + (w - b) ^ 2 ≠ 0) :
    deriv (fun d ↦ 4 * w / (1 + (w - b + d) ^ 2) / (2 * w / (1 + (w - b) ^ 2))) 0 = 2 * (deriv (fun w ↦ log (2 * w / (1 + (w - b) ^ 2))) w - 1 / w) := by
  have hder1 : HasDerivAt (fun d ↦ 4 * w / (1 + (w - b + d) ^ 2) / (2 * w / (1 + (w - b) ^ 2))) _ 0 :=
    ((hasDerivAt_const _ (4 * w)).fun_div ((((hasDerivAt_id' _).const_add (w - b)).fun_pow 2).const_add 1) (by positivity)).div_const (2 * w / (1 + (w - b) ^ 2))
  have hder2 : HasDerivAt (fun w ↦ log (2 * w / (1 + (w - b) ^ 2))) _ w :=
    (((hasDerivAt_id' _).const_mul 2).fun_div ((((hasDerivAt_id' _).sub_const b).fun_pow 2).const_add 1) hne2).log hne
  rw [hder1.deriv, hder2.deriv]
  field_simp
  ring

end BranchingRatioOfAPSpin
